import Mathlib

/-!
# Dopant Ionisation and Screening in Doped Semiconductors

In a nondegenerate doped semiconductor in thermal equilibrium, free carriers and partly ionised dopants both screen a potential φ. The majority dopant has a single level that moves rigidly with the band edges; compensating dopants are fully ionised.

For n-type material, w, b and v are the Fermi level, donor level and conduction band edge, each divided by kT. s is the effective density of states of the conduction band, and q is the donor degeneracy. n, a and d are the densities of electrons, compensating acceptors and donors at φ = 0. The screening density n′ = n + (n + a)(1 − (n + a)/d) sets the linear screening length L through L² = εkT/(e²n′), with permittivity ε and elementary charge e.

For p-type material, u = eφ/kT, and r is the ratio of neutral to ionised acceptors at φ = 0.
-/

open Real

namespace DopantIonisationAndScreeningInDoped

/-- The ionised donor fraction 1/(1 + q·exp(w − b)) equals 1/(1 + N/n₁), where N = s·exp(w − v) is the electron density and n₁ = (s/q)·exp(b − v) does not depend on the Fermi level. -/
theorem ionised_donor_fraction_from_electron_density (s w b v q : ℝ) (hs : 0 < s) (hw : 0 < w) (hb : 0 < b) (hv : 0 < v) (hq : 0 < q) :
    1 / (1 + q * exp (w - b)) = 1 / (1 + s * exp (w - v) / (s / q * exp (b - v))) := by
  simp only [Real.exp_add, Real.exp_sub, Real.exp_neg]
  field_simp

/-- The screening density n′, divided by its value a(1 − a/d) at zero electron density, equals 1 + 2n/a − n²/(a(d − a)). -/
theorem screening_density_relative_to_zero_electron_value (n a d : ℝ) (hn : 0 < n) (ha : 0 < a) (hd : 0 < d) (hne : a * (1 - a / d) ≠ 0)
    (hne1 : a * (d - a) ≠ 0) :
    (n + (n + a) * (1 - (n + a) / d)) / (a * (1 - a / d)) = 1 + 2 * n / a - n ^ 2 / (a * (d - a)) := by
  grind

/-- The derivative of ln((exp(u) + r)/(1 + r)) with respect to the reduced potential u is the ionised acceptor fraction 1/(1 + r·exp(−u)). -/
theorem deriv_log_eq_ionised_acceptor_fraction (r u : ℝ) (hr : 0 < r) :
    deriv (fun u ↦ log ((exp u + r) / (1 + r))) u = 1 / (1 + r * exp (-u)) := by
  have hder : HasDerivAt (fun u ↦ log ((exp u + r) / (1 + r))) _ u :=
    (((hasDerivAt_id' _).exp.add_const r).div_const (1 + r)).log (by positivity)
  rw [hder.deriv]
  simp only [Real.exp_add, Real.exp_sub, Real.exp_neg]
  field_simp

end DopantIonisationAndScreeningInDoped
